import Mathlib

/-!
# Contrast and dose in an absorbing DNQ–novolac photoresist

In a DNQ–novolac resist, first-order photolysis with rate coefficient C leaves the fraction exp(−u) of DNQ intact, where u = CE and E is the local dose. Meyerhofer's rule is assumed for the dissolution rate R: ln(R/R_N) = −aa·cc·exp(−u) + bb·cc·(1−exp(−u)). Here R_N is the pure novolac rate, cc the DNQ ester mass fraction, and aa, bb are positive mixing coefficients; k = (aa+bb)·cc.

The variable x is C times the incident dose; in an optically thin film u = x. Dill absorption without reflections gives du/dz = −p·(1−exp(−u)) − q·u, where z is depth divided by film thickness L, and p and q are the bleachable and constant optical thicknesses.

For vertical development with clearing time T, the contrast is Γ = −d(ln T)/d(ln x). To first order in p and q, ln(L/T) is taken as a constant minus k·exp(−x)·[1+(p·(1−exp(−x))+q·x)/2].
-/

open Real

namespace ContrastAndDoseInAnAbsorbing

/-- Meyerhofer's expression for ln(R/R_N) equals its fully exposed value bb·cc minus (aa+bb)·cc·exp(−u). -/
theorem log_dissolution_rate_eq_limit_sub_exponential (u aa bb cc : ℝ) (hu : 0 < u) (haa : 0 < aa) (hbb : 0 < bb) (hcc : 0 < cc) :
    (-aa) * cc * exp (-u) + bb * cc * (1 - exp (-u)) = bb * cc - (aa + bb) * cc * exp (-u) := by
  ring

/-- In an optically thin film, the slope of the logarithm of the dissolution rate against the logarithm of the dose is (aa+bb)·cc·x·exp(−x). -/
theorem thin_film_contrast (x aa bb cc : ℝ) (hx : 0 < x) (haa : 0 < aa) (hbb : 0 < bb) (hcc : 0 < cc) :
    x * deriv (fun x ↦ (-aa) * cc * exp (-x) + bb * cc * (1 - exp (-x))) x = (aa + bb) * cc * x * exp (-x) := by
  have hder : HasDerivAt (fun x ↦ (-aa) * cc * exp (-x) + bb * cc * (1 - exp (-x))) _ x :=
    ((hasDerivAt_id' _).fun_neg.exp.const_mul ((-aa) * cc)).fun_add (((hasDerivAt_id' _).fun_neg.exp.const_sub 1).const_mul (bb * cc))
  rw [hder.deriv]
  ring

/-- The dose dependence u·exp(−u) of the thin-film contrast has derivative (1−u)·exp(−u) with respect to u. -/
theorem deriv_thin_film_contrast_shape (u : ℝ) (hu : 0 < u) :
    deriv (fun u ↦ u * exp (-u)) u = (1 - u) * exp (-u) := by
  have hder : HasDerivAt (fun u ↦ u * exp (-u)) _ u :=
    (hasDerivAt_id' _).fun_mul (hasDerivAt_id' _).fun_neg.exp
  rw [hder.deriv]
  ring

/-- Applying x·d/dx to the first-order expression for ln(L/T) gives the contrast k·x·exp(−x)·[1 + (p/2)·(1−2·exp(−x)) + (q/2)·(x−1)]. -/
theorem first_order_contrast_of_absorbing_film (x k p q : ℝ) (hx : 0 < x) (hk : 0 < k) (hp : 0 < p) (hq : 0 < q) :
    x * deriv (fun x ↦ (-k) * exp (-x) * (1 + (p * (1 - exp (-x)) + q * x) / 2)) x = k * x * exp (-x) * (1 + p / 2 * (1 - 2 * exp (-x)) + q / 2 * (x - 1)) := by
  have hder : HasDerivAt (fun x ↦ (-k) * exp (-x) * (1 + (p * (1 - exp (-x)) + q * x) / 2)) _ x :=
    ((hasDerivAt_id' _).fun_neg.exp.const_mul (-k)).fun_mul ((((((hasDerivAt_id' _).fun_neg.exp.const_sub 1).const_mul p).fun_add ((hasDerivAt_id' _).const_mul q)).div_const 2).const_add 1)
  rw [hder.deriv]
  ring

/-- The first-order expression for ln(Γ/k), namely ln x − x + (p/2)·(1−2·exp(−x)) + (q/2)·(x−1), has derivative 1/x − 1 + p·exp(−x) + q/2 with respect to x. -/
theorem deriv_first_order_log_contrast (x p q : ℝ) (hx : 0 < x) (hp : 0 < p) (hq : 0 < q) :
    deriv (fun x ↦ log x - x + p / 2 * (1 - 2 * exp (-x)) + q / 2 * (x - 1)) x = 1 / x - 1 + p * exp (-x) + q / 2 := by
  have hder : HasDerivAt (fun x ↦ log x - x + p / 2 * (1 - 2 * exp (-x)) + q / 2 * (x - 1)) _ x :=
    ((((hasDerivAt_id' _).log (by positivity)).fun_sub (hasDerivAt_id' _)).fun_add ((((hasDerivAt_id' _).fun_neg.exp.const_mul 2).const_sub 1).const_mul (p / 2))).fun_add (((hasDerivAt_id' _).sub_const 1).const_mul (q / 2))
  rw [hder.deriv]
  ring

/-- The dose profile u = x·exp(−q·z) satisfies du/dz = −q·u, the absorption equation with no bleachable part. -/
theorem exponential_dose_profile_solves_constant_absorption (x z q : ℝ) (hx : 0 < x) (hz : 0 < z) (hq : 0 < q) :
    deriv (fun z ↦ x * exp ((-q) * z)) z = (-q) * x * exp ((-q) * z) := by
  have hder : HasDerivAt (fun z ↦ x * exp ((-q) * z)) _ z :=
    ((hasDerivAt_id' _).const_mul (-q)).exp.const_mul x
  rw [hder.deriv]
  ring

end ContrastAndDoseInAnAbsorbing
